import Mathlib

/-!
# Metal-ion depletion in a blind via during electroless plating

A cylindrical blind via of radius Rs and depth Ls holds still plating liquid. Metal ions diffuse with coefficient Ds and are consumed on wall and base at the rate ks·c per unit area. Their concentration c is steady, taken as uniform over each cross-section, and held at c₀ at the mouth, z = 0.

With ps the ratio of perimeter to cross-sectional area, c″ = (ks·ps/Ds)c, where primes denote derivatives with respect to depth z, and −Ds·c′ = ks·c at the base, z = Ls. The profile is

c/c₀ = [cosh(q(1 − z/Ls)) + β sinh(q(1 − z/Ls))]/[cosh q + β sinh q],

with q = Ls·√(ks·ps/Ds) and β = ks·Ls/(Ds·q). The via has ps = 2/Rs. The value ps = 1/Rs belongs to a long trench of width 2Rs and is wrong for the via. All parameters are positive.
-/

open Real

namespace MetalIonDepletionInABlind

/-- For any positive ratio ps of perimeter to area, the expression for c/c₀ equals 1 at the mouth, z = 0. -/
theorem concentration_profile_meets_mouth_condition (Ls ks Ds ps : ℝ) (hLs : 0 < Ls) (hks : 0 < ks) (hDs : 0 < Ds) (hps : 0 < ps) :
    (cosh (Ls * √(ks * ps / Ds) * (1 - 0 / Ls)) + ks * Ls / (Ds * (Ls * √(ks * ps / Ds))) * sinh (Ls * √(ks * ps / Ds) * (1 - 0 / Ls))) / (cosh (Ls * √(ks * ps / Ds)) + ks * Ls / (Ds * (Ls * √(ks * ps / Ds))) * sinh (Ls * √(ks * ps / Ds))) = 1 := by
  field_simp
  ring

/-- With the trench ratio ps = 1/Rs, which is wrong for the via, the coefficient β = ks·Ls/(Ds·q) equals q·Rs/Ls, where q = Ls·√(ks/(Ds·Rs)). -/
theorem trench_beta_eq_q_mul_half_width_div_depth (Ls Rs ks Ds : ℝ) (hLs : 0 < Ls) (hRs : 0 < Rs) (hks : 0 < ks) (hDs : 0 < Ds) :
    ks * Ls / (Ds * (Ls * √(ks * (1 / Rs) / Ds))) = Ls * √(ks * (1 / Rs) / Ds) * Rs / Ls := by
  grind

/-- With the ratio ps = 2/Rs of the cylindrical via, the coefficient β = ks·Ls/(Ds·q) equals q·Rs/(2Ls), where q = Ls·√(2ks/(Ds·Rs)). -/
theorem via_beta_eq_q_mul_radius_div_twice_depth (Ls Rs ks Ds : ℝ) (hLs : 0 < Ls) (hRs : 0 < Rs) (hks : 0 < ks) (hDs : 0 < Ds) :
    ks * Ls / (Ds * (Ls * √(ks * (2 / Rs) / Ds))) = Ls * √(ks * (2 / Rs) / Ds) * Rs / (2 * Ls) := by
  grind

end MetalIonDepletionInABlind
